import Mathlib

/-!
# Current crowding in a round microbump pad fed from one side: a three-function variational model

A thin circular pad of radius a and sheet resistance R_s passes a steady ohmic current through a contact layer of resistance–area product r_v into an equipotential pillar. Current enters the rim in proportion to 1 + cos θ. Let ρ = r/a and s = a/L_T, with transfer length L_T = √(r_v/R_s). The vertical current density divided by its mean, f, minimises

W = ½∫(|∇f|² + s²f²) dA − (s²/2)∫(1 + cos θ) f(1,θ) dθ,

integrated over the unit disc and its rim. The trial function f = u0 + u1·ρ cos θ + u2·(2ρ² − 1) combines a constant, a tilt and a bowl. It gives the expression taken as the starting point here:

W/π = s²u0²/2 + (1 + s²/4)u1²/2 + (8 + s²/3)u2²/2 − s²(u0 + u2) − s²u1/2.

U1 and U2 denote the stationary values of u1 and u2.
-/

open Real

namespace CurrentCrowdingInARoundMicrobump

/-- For s > 0 and any tilt and bowl amplitudes u1 and u2, the derivative of W/π with respect to the constant amplitude u0 vanishes at u0 = 1. The equation is written with s added to both sides. -/
theorem functional_stationary_in_constant_amplitude_at_one (s u1 u2 : ℝ) (hs : 0 < s) :
    s + deriv (fun u0 ↦ s ^ 2 * u0 ^ 2 / 2 + (1 + s ^ 2 / 4) * u1 ^ 2 / 2 + (8 + s ^ 2 / 3) * u2 ^ 2 / 2 - s ^ 2 * (u0 + u2) - s ^ 2 * u1 / 2) 1 = s := by
  have hder : HasDerivAt (fun u0 ↦ s ^ 2 * u0 ^ 2 / 2 + (1 + s ^ 2 / 4) * u1 ^ 2 / 2 + (8 + s ^ 2 / 3) * u2 ^ 2 / 2 - s ^ 2 * (u0 + u2) - s ^ 2 * u1 / 2) _ 1 :=
    (((((((hasDerivAt_id' _).fun_pow 2).const_mul (s ^ 2)).div_const 2).add_const ((1 + s ^ 2 / 4) * u1 ^ 2 / 2)).add_const ((8 + s ^ 2 / 3) * u2 ^ 2 / 2)).fun_sub (((hasDerivAt_id' _).add_const u2).const_mul (s ^ 2))).sub_const (s ^ 2 * u1 / 2)
  rw [hder.deriv]
  ring

/-- For s > 0, at u0 = 1 with tilt amplitude U1 = 2s²/(4 + s²) and bowl amplitude U2 = 3s²/(24 + s²), W/π equals −s²/2 times the symmetric rim amplitude 1 + U2, minus s²/4 times the cosine rim amplitude U1. -/
theorem functional_at_stationary_point_from_rim_amplitudes (s U1 U2 : ℝ) (hs : 0 < s) (eU1 : U1 = 2 * s ^ 2 / (4 + s ^ 2))
    (eU2 : U2 = 3 * s ^ 2 / (24 + s ^ 2)) :
    s ^ 2 * 1 ^ 2 / 2 + (1 + s ^ 2 / 4) * U1 ^ 2 / 2 + (8 + s ^ 2 / 3) * U2 ^ 2 / 2 - s ^ 2 * (1 + U2) - s ^ 2 * U1 / 2 = (-s ^ 2) * (1 + U2) / 2 - s ^ 2 * U1 / 4 := by
  subst eU2 eU1
  field_simp
  ring

end CurrentCrowdingInARoundMicrobump
